# For equal-exponent s Gaussians at A and B, a Gaussian well at C gives a hopping integral larger in magnitude than the same well at A exactly when C lies inside the sphere with diameter AB

## An atom between two orbitals

Take two atoms at $A$ and $B$, each with an s orbital, and a third atom at $C$. If the potential is a sum of atomic wells, the potential part of the hopping between $A$ and $B$ is a sum of integrals, one for each well. The wells at $A$ and $B$ give two-centre integrals, which depend only on the distance between the two atoms. The well at $C$ gives a three-centre integral, which depends on the shape of the triangle. The two-centre approximation keeps the first kind and drops the second.

For two s Gaussians with equal exponents, the product of the orbitals is largest at the middle of the bond, so a well placed there may contribute more than a well at either end. If the wells are Gaussian too, the positions where this happens can be found exactly.

## The sphere criterion

Let the orbitals be $e^{-a|x-A|^2}$ and $e^{-a|x-B|^2}$, and let the well at $C$ be $V_C(x)=-e^{-c|x-C|^2}$, with $a,c>0$. Write
$$t_C=\int e^{-a|x-A|^2}\,V_C(x)\,e^{-a|x-B|^2}\,dx ,$$
so that $t_A$ and $t_B$ are the two-centre integrals, with the same well moved to $A$ or $B$. Let $M$ be the midpoint of $A$ and $B$. Then
$$|t_C|>|t_A| \iff |C-M|<\tfrac12|A-B| .$$

Since $t_A=t_B$, a well inside the sphere gives a dropped term larger than each retained term taken singly. It need not exceed their sum.

For tight-binding models this means that the size of a neglected three-centre term is decided by where the third atom sits and not only by how far apart the orbitals are, at least for a single pair of equal s Gaussians and identical Gaussian wells.

## From three Gaussians to one sphere

**Merging the exponents.** Put $p=2a+c$ and $P=(aA+aB+cC)/p$. Expanding the squares and collecting powers of $x$ gives
$$a|x-A|^2+c|x-C|^2+a|x-B|^2=p|x-P|^2+K_C,$$
where $K_C=a|A|^2+a|B|^2+c|C|^2-p|P|^2$. Multiply by $p$ and insert $P$:
$$pK_C=(a^2+ac)(|A|^2+|B|^2)+2ac|C|^2-2a^2A\cdot B-2ac\,(A+B)\cdot C .$$
The terms group into squared distances:
$$K_C=\frac{a^2|A-B|^2+ac\left(|C-A|^2+|C-B|^2\right)}{p}.$$

**Integrating.** The integrand is $-e^{-K_C}e^{-p|x-P|^2}$. Shifting the origin to $P$ and using the Gaussian integral in $d$ dimensions,
$$t_C=-\left(\frac{\pi}{p}\right)^{d/2}e^{-K_C}<0 .$$
Normalising both orbitals multiplies this by $(2a/\pi)^{d/2}$, so the prefactor becomes $(2a/p)^{d/2}$. The comparison between wells is unaffected.

**Comparing with the well at A.** Setting $C=A$ gives $K_A=(a^2+ac)|A-B|^2/p$. Hence
$$\frac{t_C}{t_A}=e^{K_A-K_C}=\exp\left[\frac{ac}{p}\left(|A-B|^2-|C-A|^2-|C-B|^2\right)\right].$$
At $C=B$ the bracket vanishes, so $t_B=t_A$.

**Finding the sphere.** Let $u=C-A$ and $v=C-B$. Then $u+v=2(C-M)$ and $u-v=-(A-B)$. The parallelogram law $|u+v|^2+|u-v|^2=2|u|^2+2|v|^2$ gives
$$|C-A|^2+|C-B|^2=2|C-M|^2+\tfrac12|A-B|^2 .$$
The exponent of the ratio is therefore
$$\frac{2ac}{p}\left(\tfrac14|A-B|^2-|C-M|^2\right).$$
It is positive inside the sphere, zero on it and negative outside. At $C=M$ the ratio is $\exp\left[ac|A-B|^2/(2p)\right]$.

## Three positions of the well in numbers

Take $d=3$, $a=c=1$ and $|A-B|=2$, so $p=3$. With normalised orbitals the prefactor is $(2/3)^{3/2}\approx0.5443$.

- Well at $A$ or $B$: $K=(4+4)/3=8/3$, and the integral is about $-0.0378$.
- Well at the midpoint: $|C-A|^2+|C-B|^2=2$, so $K=(4+2)/3=2$, and the integral is about $-0.0737$.
- Well completing an equilateral triangle: $|C-A|^2+|C-B|^2=8$, so $K=(4+8)/3=4$, and the integral is about $-0.0100$.

The midpoint well gives $e^{2/3}\approx1.95$ times either two-centre integral. It exceeds each of them but falls just short of their sum. The triangle well lies outside the sphere and gives about a quarter of a two-centre integral.

## The dropped loop in a tight-binding calculation

When a Hamiltonian matrix is built from a sum of atomic potentials, the full potential part of the element between $A$ and $B$ can be computed by an inner loop over all atoms $C$. In the two-centre approximation this loop shrinks to $C=A$ and $C=B$. The s–s element then depends on one distance, so it can be tabulated once for each pair of atomic species and looked up for every such pair of atoms.

Suppose that every site of a simple cubic lattice with spacing $L$ carries the same well. For orbitals at $(0,0,0)$ and $(2L,0,0)$, the site $(L,0,0)$ is the midpoint, and its dropped term is larger than a retained one by the factor $e^{2acL^2/p}$. For orbitals at $(0,0,0)$ and $(L,L,0)$, the sites $(L,0,0)$ and $(0,L,0)$ lie on the sphere, so each of the two dropped terms equals a retained one.

## Reading the Lean statement

`Space d` is $d$-dimensional Euclidean space, and $d=3$ is the physical case. `sGaussian a A` is the unnormalised orbital at $A$, and `well c C` is the attractive potential of unit depth at $C$. `hopping a A B V` is the integral over all space of orbital times potential times orbital, so $t_C$ is `hopping a A B (well c C)`.

The main theorem, `three_centre_dominates_iff`, says that for positive `a` and `c` and any points `A`, `B`, `C`, the inequality `|hopping a A B (well c A)| < |hopping a A B (well c C)|` holds if and only if `C` belongs to `Metric.ball (midpoint ℝ A B) (dist A B / 2)`. This is the open ball whose boundary is the sphere with diameter $AB$. The points need not be distinct: if $A=B$, the ball is empty and no position of the well beats the one at $A$.

The hypotheses `0 < a` and `0 < c` stand for localised orbitals and a well of finite range. Lean assigns the value zero to an integral that does not converge, but `hopping_neg` shows that these integrals are strictly negative.

The model is narrow. Both orbitals have the same exponent and no angular dependence, and all wells have the same width and depth. The kinetic energy and the overlap of the orbitals do not enter, and the comparison is between single wells, not between sums over many atoms.

## The complete file

```lean
import Mathlib

open MeasureTheory Real

namespace NeglectedThreeCentre

noncomputable section

/-- Position space of dimension `d`; the physical case is `d = 3`. -/
abbrev Space (d : ℕ) := EuclideanSpace ℝ (Fin d)

variable {d : ℕ}

/-- The unnormalised s-type Gaussian orbital with exponent `a` centred at `A`. -/
def sGaussian (a : ℝ) (A x : Space d) : ℝ := exp (-a * ‖x - A‖ ^ 2)

/-- The attractive Gaussian potential of unit depth with exponent `c` centred at `C`. -/
def well (c : ℝ) (C x : Space d) : ℝ := -exp (-c * ‖x - C‖ ^ 2)

/-- The hopping integral of a potential `V` between equal-exponent s Gaussians at `A` and `B`. -/
def hopping (a : ℝ) (A B : Space d) (V : Space d → ℝ) : ℝ :=
  ∫ x, sGaussian a A x * V x * sGaussian a B x

/-- Completing the square: for positive exponents, the three quadratic exponents combine into
one about the weighted centre, plus a constant set by the distances between the centres. -/
theorem complete_square {a c : ℝ} (ha : 0 < a) (hc : 0 < c) (A B C x : Space d) :
    a * ‖x - A‖ ^ 2 + c * ‖x - C‖ ^ 2 + a * ‖x - B‖ ^ 2 =
      (2 * a + c) * ‖x - (2 * a + c)⁻¹ • (a • A + a • B + c • C)‖ ^ 2 +
      (a ^ 2 * ‖A - B‖ ^ 2 + a * c * (‖C - A‖ ^ 2 + ‖C - B‖ ^ 2)) / (2 * a + c) := by
  have h : 2 * a + c ≠ 0 := by positivity
  -- the identity holds separately for each Cartesian coordinate
  simp only [EuclideanSpace.norm_sq_eq, Real.norm_eq_abs, sq_abs, PiLp.sub_apply,
    PiLp.add_apply, PiLp.smul_apply, smul_eq_mul, Finset.mul_sum, ← Finset.sum_add_distrib,
    Finset.sum_div]
  refine Finset.sum_congr rfl fun i _ => ?_
  field_simp
  ring

/-- Closed form of the hopping integral of a Gaussian well at any position `C`, for positive
exponents of the orbitals and of the well. -/
theorem hopping_eq {a c : ℝ} (ha : 0 < a) (hc : 0 < c) (A B C : Space d) :
    hopping a A B (well c C) = -((π / (2 * a + c)) ^ ((d : ℝ) / 2) *
      exp (-((a ^ 2 * ‖A - B‖ ^ 2 + a * c * (‖C - A‖ ^ 2 + ‖C - B‖ ^ 2)) / (2 * a + c)))) := by
  have hp : 0 < 2 * a + c := by positivity
  -- the integrand is a single Gaussian about the weighted centre
  have key : ∀ x : Space d, sGaussian a A x * well c C x * sGaussian a B x =
      -exp (-((a ^ 2 * ‖A - B‖ ^ 2 + a * c * (‖C - A‖ ^ 2 + ‖C - B‖ ^ 2)) / (2 * a + c))) *
      exp (-(2 * a + c) * ‖x - (2 * a + c)⁻¹ • (a • A + a • B + c • C)‖ ^ 2) := by
    intro x
    have e := complete_square ha hc A B C x
    have h : exp (-a * ‖x - A‖ ^ 2) * exp (-c * ‖x - C‖ ^ 2) * exp (-a * ‖x - B‖ ^ 2) =
        exp (-((a ^ 2 * ‖A - B‖ ^ 2 + a * c * (‖C - A‖ ^ 2 + ‖C - B‖ ^ 2)) / (2 * a + c))) *
        exp (-(2 * a + c) * ‖x - (2 * a + c)⁻¹ • (a • A + a • B + c • C)‖ ^ 2) := by
      rw [← exp_add, ← exp_add, ← exp_add]
      congr 1
      linear_combination -e
    simp only [sGaussian, well]
    linear_combination -h
  -- translate the centre to the origin and use the Gaussian integral
  have shift : ∫ x : Space d,
      exp (-(2 * a + c) * ‖x - (2 * a + c)⁻¹ • (a • A + a • B + c • C)‖ ^ 2) =
      ∫ x : Space d, exp (-(2 * a + c) * ‖x‖ ^ 2) :=
    integral_sub_right_eq_self (fun x : Space d => exp (-(2 * a + c) * ‖x‖ ^ 2)) _
  unfold hopping
  simp_rw [key]
  rw [integral_const_mul, shift, GaussianFourier.integral_rexp_neg_mul_sq_norm hp,
    finrank_euclideanSpace_fin]
  ring

/-- For positive exponents the hopping integral of a Gaussian well is strictly negative. -/
theorem hopping_neg {a c : ℝ} (ha : 0 < a) (hc : 0 < c) (A B C : Space d) :
    hopping a A B (well c C) < 0 := by
  rw [hopping_eq ha hc]
  exact neg_lt_zero.mpr (by positivity)

/-- For positive exponents, moving the well from `A` to `C` multiplies the hopping integral by
an exponential of `|AB|² - |CA|² - |CB|²`. -/
theorem hopping_ratio {a c : ℝ} (ha : 0 < a) (hc : 0 < c) (A B C : Space d) :
    hopping a A B (well c C) =
      exp (a * c / (2 * a + c) * (‖A - B‖ ^ 2 - (‖C - A‖ ^ 2 + ‖C - B‖ ^ 2))) *
        hopping a A B (well c A) := by
  have h : exp (-((a ^ 2 * ‖A - B‖ ^ 2 + a * c * (‖C - A‖ ^ 2 + ‖C - B‖ ^ 2)) / (2 * a + c))) =
      exp (a * c / (2 * a + c) * (‖A - B‖ ^ 2 - (‖C - A‖ ^ 2 + ‖C - B‖ ^ 2))) *
      exp (-((a ^ 2 * ‖A - B‖ ^ 2 + a * c * ((0 : ℝ) ^ 2 + ‖A - B‖ ^ 2)) / (2 * a + c))) := by
    rw [← exp_add]
    congr 1
    ring
  rw [hopping_eq ha hc A B C, hopping_eq ha hc A B A, sub_self, norm_zero, h]
  ring

/-- For positive exponents, the two-centre integrals with the well at `B` and at `A` agree. -/
theorem hopping_two_centre {a c : ℝ} (ha : 0 < a) (hc : 0 < c) (A B : Space d) :
    hopping a A B (well c B) = hopping a A B (well c A) := by
  rw [hopping_ratio ha hc A B B, norm_sub_rev B A]
  simp

/-- The squared distances from `C` to `A` and `B` are fixed by the distance of `C` from the
bond midpoint and by the bond length. -/
theorem median_identity (A B C : Space d) :
    ‖C - A‖ ^ 2 + ‖C - B‖ ^ 2 = 2 * ‖C - midpoint ℝ A B‖ ^ 2 + ‖A - B‖ ^ 2 / 2 := by
  have p := parallelogram_law_with_norm ℝ (C - A) (C - B)
  have h1 : (C - A) + (C - B) = (2 : ℝ) • (C - midpoint ℝ A B) := by
    rw [midpoint_eq_smul_add, invOf_eq_inv]
    module
  have h2 : (C - A) - (C - B) = -(A - B) := by abel
  rw [h1, h2, norm_neg, norm_smul, Real.norm_eq_abs, abs_two] at p
  linear_combination (-1 / 2) * p

/-- For positive exponents, the hopping integral of the well at `C` exceeds in magnitude that of
the well at `A` if and only if `C` lies strictly inside the sphere with diameter `AB`. -/
theorem three_centre_dominates_iff {a c : ℝ} (ha : 0 < a) (hc : 0 < c) (A B C : Space d) :
    |hopping a A B (well c A)| < |hopping a A B (well c C)| ↔
      C ∈ Metric.ball (midpoint ℝ A B) (dist A B / 2) := by
  have hk : 0 < a * c / (2 * a + c) := by positivity
  have hA : 0 < |hopping a A B (well c A)| := abs_pos.mpr (hopping_neg ha hc A B A).ne
  have m := median_identity A B C
  -- the magnitude grows exactly when the exponent of the ratio is positive
  rw [hopping_ratio ha hc A B C, abs_mul, abs_of_pos (exp_pos _),
    lt_mul_iff_one_lt_left hA, Real.one_lt_exp_iff, mul_pos_iff_of_pos_left hk, sub_pos,
    Metric.mem_ball, dist_eq_norm, dist_eq_norm,
    ← sq_lt_sq₀ (norm_nonneg _) (by positivity)]
  constructor <;> intro h <;> linarith

/-- For positive exponents, the wells at `C` and at `A` have equal hopping integrals if and only
if `C` lies on the sphere with diameter `AB`. -/
theorem three_centre_eq_iff {a c : ℝ} (ha : 0 < a) (hc : 0 < c) (A B C : Space d) :
    hopping a A B (well c C) = hopping a A B (well c A) ↔
      C ∈ Metric.sphere (midpoint ℝ A B) (dist A B / 2) := by
  have hk : a * c / (2 * a + c) ≠ 0 := by positivity
  have m := median_identity A B C
  rw [hopping_ratio ha hc A B C, mul_eq_right₀ (hopping_neg ha hc A B A).ne,
    Real.exp_eq_one_iff, mul_eq_zero, or_iff_right hk, sub_eq_zero,
    Metric.mem_sphere, dist_eq_norm, dist_eq_norm,
    ← sq_eq_sq₀ (norm_nonneg _) (by positivity)]
  constructor <;> intro h <;> linarith

/-- For positive exponents, the hopping integral of a well at the bond midpoint is the two-centre
one multiplied by the exponential of a positive multiple of the squared bond length. -/
theorem hopping_midpoint {a c : ℝ} (ha : 0 < a) (hc : 0 < c) (A B : Space d) :
    hopping a A B (well c (midpoint ℝ A B)) =
      exp (a * c / (2 * a + c) * (‖A - B‖ ^ 2 / 2)) * hopping a A B (well c A) := by
  rw [hopping_ratio ha hc A B (midpoint ℝ A B), median_identity, sub_self, norm_zero]
  congr 2
  ring

end

end NeglectedThreeCentre
```

```lean
#print axioms NeglectedThreeCentre.hopping_two_centre
#print axioms NeglectedThreeCentre.three_centre_dominates_iff
#print axioms NeglectedThreeCentre.three_centre_eq_iff
#print axioms NeglectedThreeCentre.hopping_midpoint
```

```
'NeglectedThreeCentre.hopping_two_centre' depends on axioms: [propext, Classical.choice, Quot.sound]
'NeglectedThreeCentre.three_centre_dominates_iff' depends on axioms: [propext, Classical.choice, Quot.sound]
'NeglectedThreeCentre.three_centre_eq_iff' depends on axioms: [propext, Classical.choice, Quot.sound]
'NeglectedThreeCentre.hopping_midpoint' depends on axioms: [propext, Classical.choice, Quot.sound]
```

## How the lemmas carry the derivation

`complete_square` is the merging of the exponents. Where the derivation above expands dot products, the proof writes each squared norm as a sum over Cartesian coordinates. `Finset.sum_congr` reduces the claim to one coordinate, where `field_simp` clears the denominator $2a+c$ and `ring` checks the remaining polynomial identity.

`hopping_eq` is the closed form for $t_C$. Its step `key` rewrites the integrand as a constant times one Gaussian about $P$: the exponentials are combined with `exp_add`, and their exponents agree by `complete_square`. The step `shift` moves $P$ to the origin by translation invariance of the integral. Mathlib's `GaussianFourier.integral_rexp_neg_mul_sq_norm` then supplies the factor $(\pi/p)^{d/2}$. `hopping_neg` reads the sign off this formula.

`hopping_ratio` divides two closed forms without writing a quotient: it states that $t_C$ is an exponential times $t_A$. Inside the proof, `h` splits $e^{-K_C}$ into $e^{K_A-K_C}$ and $e^{-K_A}$. `hopping_two_centre` is the case $C=B$, in which the exponent vanishes.

`median_identity` applies the parallelogram law to $C-A$ and $C-B$. The steps `h1` and `h2` identify their sum as twice the vector from the midpoint to $C$, and their difference as minus $A-B$.

`three_centre_dominates_iff` joins these results by a chain of equivalences. After `hopping_ratio` is inserted, the positive number $|t_A|$ is cancelled from both sides, leaving the condition that an exponential exceeds 1. This holds exactly when its exponent is positive, and the positive factor $ac/(2a+c)$ drops out. On the geometric side, `sq_lt_sq₀` replaces the comparison of $|C-M|$ with the radius by a comparison of squares. The median identity, stored as `m`, links the two inequalities, and `linarith` completes both directions.

`three_centre_eq_iff` follows the same route with equalities: the exponential must be 1, so its exponent must be zero, which puts $C$ on the sphere. Because the integrals are all negative, equality of magnitudes and equality of values are the same condition. `hopping_midpoint` sets $C=M$ in the ratio and uses the median identity to obtain the factor $\exp\left[ac|A-B|^2/(2p)\right]$.
